import Mathlib

/-!
# First sound in a Fermi liquid in terms of Landau parameters

Consider a uniform, neutral, Galilean-invariant normal Fermi liquid with two equally populated spin states, far below the Fermi temperature. Here pF is the Fermi momentum, ms the quasiparticle mass m*, hb is ħ, and pF/ms the Fermi velocity v*. The dimensionless spin-symmetric Landau parameters f0 and f1 are the l = 0 and l = 1 coefficients of the interaction, expanded as Σ Fₗ Pₗ(cos γ) in three dimensions and Σ Fₗ cos lγ in two (γ: angle between momenta). All five variables are assumed positive.

The following are taken as given. The number density n and density of states N(0), counting both spins, are pF³/(3π²ħ³) and m*·pF/(π²ħ³) in three dimensions, pF²/(2πħ²) and m*/(πħ²) in two. In d dimensions the bare mass is m = m*/(1 + f1/d). The chemical potential μ obeys dμ/dn = (1 + f0)/N(0). The squared first-sound speed is (n/m)·dμ/dn.
-/

open Real

namespace FirstSoundInAFermiLiquid

/-- In three dimensions, the number density divided by the density of states at the Fermi surface is n/N(0) = m*·v*²/3. -/
theorem density_over_density_of_states_3d (pF ms hb : ℝ) (hpF : 0 < pF) (hms : 0 < ms) (hhb : 0 < hb) :
    pF ^ 3 / (3 * π ^ 2 * hb ^ 3) / (ms * pF / (π ^ 2 * hb ^ 3)) = ms * (pF / ms) ^ 2 / 3 := by
  field_simp

/-- In three dimensions, with bare mass m = m*/(1 + f1/3) and positive f0 and f1, the expression (n/m)(1 + f0)/N(0) for the squared first-sound speed equals v*²(1 + f0)(1 + f1/3)/3. -/
theorem first_sound_speed_sq_in_landau_parameters_3d (pF ms hb f0 f1 : ℝ) (hpF : 0 < pF) (hms : 0 < ms) (hhb : 0 < hb) (hf0 : 0 < f0)
    (hf1 : 0 < f1) :
    pF ^ 3 / (3 * π ^ 2 * hb ^ 3) / (ms / (1 + f1 / 3)) * (1 + f0) / (ms * pF / (π ^ 2 * hb ^ 3)) = (pF / ms) ^ 2 * (1 + f0) * (1 + f1 / 3) / 3 := by
  field_simp

/-- In two dimensions, with bare mass m = m*/(1 + f1/2) and positive f0 and f1, the expression (n/m)(1 + f0)/N(0) for the squared first-sound speed equals v*²(1 + f0)(1 + f1/2)/2. -/
theorem first_sound_speed_sq_in_landau_parameters_2d (pF ms hb f0 f1 : ℝ) (hpF : 0 < pF) (hms : 0 < ms) (hhb : 0 < hb) (hf0 : 0 < f0)
    (hf1 : 0 < f1) :
    pF ^ 2 / (2 * π * hb ^ 2) / (ms / (1 + f1 / 2)) * (1 + f0) / (ms / (π * hb ^ 2)) = (pF / ms) ^ 2 * (1 + f0) * (1 + f1 / 2) / 2 := by
  field_simp

end FirstSoundInAFermiLiquid
